import Mathlib

/-!
# Finite nuclear size in hydrogen-like ions: algebraic steps comparing np and ns states

A hydrogen-like ion has a finite spherical nucleus with charge moments ⟨rᵏ⟩. In atomic units, Zs is the nuclear charge, n the principal quantum number, cs = 1/α the speed of light, aa = Zs·α, and en the point-nucleus Dirac energy, including rest energy, divided by cs².

These premises are assumed. A Schrödinger radial function starting as N·rˡ gives the first-order shift Zs·N²⟨r²ˡ⁺²⟩/((2l+2)(2l+3)) at leading order in the nuclear radius, with N² = 4Zs³/n³ for ns and N² = 4Zs⁵(n²−1)/(9n⁵) for np. P and Q are r times the large and small Dirac radial components. For np₁/₂ in a weak field, Q/r ≈ 3N/(2cs) at the origin. For n ≥ 2, the matrix T with rows (aa, 1+en) and (1−en, aa) maps the normalised ns solution (P, Q) to an unnormalised np₁/₂ solution.
-/

open Real

namespace FiniteNuclearSizeInHydrogenLike

/-- The coefficient Zs·N²/20 of ⟨r⁴⟩ in the first-order Schrödinger shift of an np state equals Zs⁶(n²−1)/(45n⁵). -/
theorem schrodinger_np_shift_coefficient (Zs n : ℝ) (hZs : 0 < Zs) (hn : 0 < n) :
    Zs * 4 * Zs ^ 5 * (n ^ 2 - 1) / (9 * n ^ 5) / 20 = Zs ^ 6 * (n ^ 2 - 1) / (45 * n ^ 5) := by
  ring

/-- The coefficient of ⟨r⁴⟩ in the Schrödinger np shift, divided by the coefficient Zs·N²/6 of ⟨r²⟩ in the ns shift, equals Zs²(n²−1)/(30n²). -/
theorem schrodinger_np_to_ns_shift_coefficient_ratio (Zs n : ℝ) (hZs : 0 < Zs) (hn : 0 < n) :
    Zs ^ 6 * (n ^ 2 - 1) / (45 * n ^ 5) / (Zs * 4 * Zs ^ 3 / n ^ 3 / 6) = Zs ^ 2 * (n ^ 2 - 1) / (30 * n ^ 2) := by
  field_simp
  ring

/-- The expression for the squared norm of T(P, Q), with the ns values ∫P² dr = (1+en)/2, ∫Q² dr = (1−en)/2 and ∫PQ dr = −(1−en²)/(2aa) inserted, equals en² − (1−aa²). -/
theorem squared_norm_of_transformed_ns_state_simplifies (aa en : ℝ) (haa : 0 < aa) (hen : 0 < en) :
    (aa ^ 2 + (1 - en) ^ 2) * (1 + en) / 2 + (aa ^ 2 + (1 + en) ^ 2) * (1 - en) / 2 - 2 * (1 - en ^ 2) = en ^ 2 - (1 - aa ^ 2) := by
  ring

/-- The square of the weak-field small component Q/r ≈ 3N/(2cs) of np₁/₂ at the origin, divided by N² of the ns state, equals (Zs/cs)²(n²−1)/(4n²). -/
theorem weak_field_small_component_to_ns_density_ratio (Zs n cs : ℝ) (hZs : 0 < Zs) (hn : 0 < n) (hcs : 0 < cs) :
    (3 / (2 * cs)) ^ 2 * (4 * Zs ^ 5 * (n ^ 2 - 1) / (9 * n ^ 5)) / (4 * Zs ^ 3 / n ^ 3) = (Zs / cs) ^ 2 * (n ^ 2 - 1) / (4 * n ^ 2) := by
  field_simp
  ring

/-- The coefficient Zs²/(30n²) from the Schrödinger np-to-ns shift ratio, divided by the coefficient (Zs/cs)²/(4n²) from the weak-field np₁/₂-to-ns density ratio, equals 2cs²/15. Both coefficients are written without their common factor n²−1, and the first also without ⟨r⁴⟩/⟨r²⟩. -/
theorem schrodinger_to_weak_field_ratio_coefficient (Zs n cs : ℝ) (hZs : 0 < Zs) (hn : 0 < n) (hcs : 0 < cs) :
    Zs ^ 2 / (30 * n ^ 2) / ((Zs / cs) ^ 2 / (4 * n ^ 2)) = 2 * cs ^ 2 / 15 := by
  field_simp
  ring

end FiniteNuclearSizeInHydrogenLike
